import Mathlib

/-!
# Plasmon satellites in the electron gas: hole–plasmon energy and the plasmaron pole

A homogeneous electron gas at zero temperature is treated in the G₀W₀ approximation with one undamped plasmon. With ħ = m = 1, the band is ε_k = k²/2 and the plasmon of wavenumber x has the assumed energy w + x²/2, where w is the plasma frequency. Here k is the electron wavenumber and cs the cosine of the angle between the two wavevectors.

At k = 0, keep only the hole-plus-plasmon term of the correlation self-energy, with the band inside it shifted rigidly to the quasiparticle energy. Let s be the energy measured from the quasiparticle in units of w. This term, divided by w, is g/(1 + s), where g > 0 is its dimensionless strength. Dyson's equation then reads 1/(wG) = s − g/(1 + s) + g for the Green function G. Its satellite pole is the plasmaron.
-/

open Real

namespace PlasmonSatellitesInTheElectronGas

/-- The band energy at the sum of the two wavevectors, minus ε_k and the plasmon energy w + x²/2, equals k·x·cs − w. The x²/2 terms of the band and the plasmon cancel. -/
theorem hole_plasmon_energy_offset (x w k cs : ℝ) (hx : 0 < x) (hw : 0 < w) (hk : 0 < k) :
    (k ^ 2 + 2 * k * x * cs + x ^ 2) / 2 - k ^ 2 / 2 - (w + x ^ 2 / 2) = k * x * cs - w := by
  ring

/-- The energy s = −1 − g satisfies the pole condition g/(1 + s) − g = s of Dyson's equation at k = 0 with only the hole-plus-plasmon term. -/
theorem plasmaron_energy_solves_dyson_equation (g : ℝ) (hg : 0 < g) (hne : 1 + ((-1) - g) ≠ 0) :
    g / (1 + ((-1) - g)) - g = (-1) - g := by
  field_simp
  ring

/-- The weight of the plasmaron, the reciprocal of the derivative of s − g/(1 + s) + g with respect to s at s = −1 − g, equals g/(1 + g). -/
theorem plasmaron_weight (g : ℝ) (hg : 0 < g) (hne : deriv (fun s ↦ s - g / (1 + s) + g) ((-1) - g) ≠ 0)
    (hne1 : 1 + ((-1) - g) ≠ 0) :
    1 / deriv (fun s ↦ s - g / (1 + s) + g) ((-1) - g) = g / (1 + g) := by
  have hder : HasDerivAt (fun s ↦ s - g / (1 + s) + g) _ ((-1) - g) :=
    ((hasDerivAt_id' _).fun_sub ((hasDerivAt_const _ g).fun_div ((hasDerivAt_id' _).const_add 1) (by positivity))).add_const g
  rw [hder.deriv]
  grind

end PlasmonSatellitesInTheElectronGas
